import Mathlib

/-!
# Efimov attraction of two heavy particles and one light particle: steps of the derivation

Two identical particles of mass Mh and a light particle of mass ml have resonant zero-range heavy–light interactions. In the Born–Oppenheimer approximation, the heavy pair, at separation x with angular momentum quantum number p, feels the potential −ħ²k²/(2·ml·x²), where k·exp(k)=1. In the identity involving sin(k·x), k is instead any positive wavenumber.

Without this approximation, each heavy particle defines a Jacobi set of two vectors: the light particle's displacement from it, scaled by √(Mh·ml/(Mh+ml)), and the other heavy particle's displacement from this pair's centre of mass, scaled by √(Mh·(Mh+ml)/(2·Mh+ml)). Their lengths are ρ·sin(al) and ρ·cos(al), with hyperradius ρ and that set's hyperangle al. For bosons at zero energy and angular momentum, the wave function is a sum of two components, one per set, each ρ^(−2+i·sg)·g(al)/sin(2·al) at its own hyperangle. Here g(al)=sinh(sg·(π/2−al)), and sg governs the oscillation in ln ρ.
-/

open Real

namespace EfimovAttractionOfTwoHeavyParticles

/-- For p > 0, the centrifugal coefficient p(p+1) minus the attraction coefficient k²·Mh/(2·ml) equals −(s₀² + 1/4), where s₀² stands for k²·Mh/(2·ml) − (p + 1/2)². -/
theorem inverse_square_coefficient_in_terms_of_s0 (k Mh ml p : ℝ) (hk : 0 < k) (hMh : 0 < Mh) (hml : 0 < ml) (hp : 0 < p) :
    p * (p + 1) - k ^ 2 * Mh / (2 * ml) = -(k ^ 2 * Mh / (2 * ml) - (p + 1 / 2) ^ 2 + 1 / 4) := by
  ring

/-- For the particular function f(x) = sin(k·x) and u(x) = √x·f(x), the identity u′² − u²/(4x²) = x·f′² + (f²)′/2 holds at every x > 0. Primes denote derivatives with respect to x. -/
theorem sqrt_substitution_identity_for_sine (x k : ℝ) (hx : 0 < x) (hk : 0 < k) :
    (deriv (fun x ↦ √x * sin (k * x)) x) ^ 2 - x * (sin (k * x)) ^ 2 / (4 * x ^ 2) = x * (deriv (fun x ↦ sin (k * x)) x) ^ 2 + deriv (fun x ↦ (sin (k * x)) ^ 2) x / 2 := by
  have hder1 : HasDerivAt (fun x ↦ √x * sin (k * x)) _ x :=
    ((hasDerivAt_id' _).sqrt (by positivity)).fun_mul ((hasDerivAt_id' _).const_mul k).sin
  have hder2 : HasDerivAt (fun x ↦ sin (k * x)) _ x :=
    ((hasDerivAt_id' _).const_mul k).sin
  have hder3 : HasDerivAt (fun x ↦ (sin (k * x)) ^ 2) _ x :=
    ((hasDerivAt_id' _).const_mul k).sin.fun_pow 2
  rw [hder1.deriv, hder2.deriv, hder3.deriv]
  field_simp
  rw [Real.sq_sqrt (by positivity)]
  ring

/-- The mass factors satisfy Mh·ml/(Mh+ml) + B·(Mh/(Mh+ml))² = B, where B = Mh·(Mh+ml)/(2·Mh+ml). When the light particle sits on one heavy particle, the right side is ρ² divided by the squared heavy–heavy separation in that particle's Jacobi set, and the left side is the same quantity in the other set. -/
theorem jacobi_mass_factors_give_same_hyperradius_at_contact (Mh ml : ℝ) (hMh : 0 < Mh) (hml : 0 < ml) :
    Mh * ml / (Mh + ml) + Mh * (Mh + ml) / (2 * Mh + ml) * (Mh / (Mh + ml)) ^ 2 = Mh * (Mh + ml) / (2 * Mh + ml) := by
  field_simp
  ring

/-- The derivative of g(al) = sinh(sg·(π/2 − al)) with respect to the hyperangle al, taken at al = 0, equals −sg·cosh(π·sg/2). -/
theorem s_wave_hyperangular_function_slope_at_zero (sg : ℝ) (hsg : 0 < sg) :
    deriv (fun al ↦ sinh (sg * (π / 2 - al))) 0 = (-sg) * cosh (π * sg / 2) := by
  have hder : HasDerivAt (fun al ↦ sinh (sg * (π / 2 - al))) _ 0 :=
    (((hasDerivAt_id' _).const_sub (π / 2)).const_mul sg).sinh
  rw [hder.deriv]
  ring

end EfimovAttractionOfTwoHeavyParticles
